import Mathlib

/-!
# Response of the chlorine coverage of a Si(100) dimer row to exposure and temperature

One side of a Si(100) dimer row is modelled as an endless line of initially empty sites. Cl₂ dissociates onto adjacent empty sites, each empty pair filling at rate k. Adsorbed atoms do not hop, desorb or etch. With z = kt the exposure after time t, the model gives the coverage, in Cl atoms per site, θ = 1 − exp(−2(1 − exp(−z))), taken here as given.

The rate k is the Hertz–Knudsen flux of an ideal gas at the surface temperature, times a capture area and an activation factor. The area and the barrier Eₐ are independent of temperature. At fixed pressure k is then proportional to exp(−a/y)/√y, where y is the absolute temperature and a = Eₐ/k_B is the barrier divided by Boltzmann's constant.
-/

open Real

namespace ResponseOfTheChlorineCoverageOf

/-- For positive exposure z, the logarithmic response z·dθ/dz of the coverage equals 2z·exp(−z) times the fraction of empty sites, 1 − θ = exp(−2(1 − exp(−z))). -/
theorem coverage_response_to_log_exposure (z : ℝ) (hz : 0 < z) :
    z * deriv (fun z ↦ 1 - exp ((-2) * (1 - exp (-z)))) z = 2 * z * exp (-z) * exp ((-2) * (1 - exp (-z))) := by
  have hder : HasDerivAt (fun z ↦ 1 - exp ((-2) * (1 - exp (-z)))) _ z :=
    (((hasDerivAt_id' _).fun_neg.exp.const_sub 1).const_mul (-2)).exp.const_sub 1
  rw [hder.deriv]
  ring

/-- For positive temperature y and a positive barrier, the temperature factor exp(−a/y)/√y of the adsorption rate has logarithmic derivative a/y − 1/2 with respect to ln y, that is, Eₐ/(k_B·y) − 1/2. -/
theorem log_temperature_derivative_of_rate_factor (y a : ℝ) (hy : 0 < y) (ha : 0 < a) :
    y * deriv (fun y ↦ log (exp ((-a) / y) / √y)) y = a / y - 1 / 2 := by
  have hder : HasDerivAt (fun y ↦ log (exp ((-a) / y) / √y)) _ y :=
    (((hasDerivAt_const _ (-a)).fun_div (hasDerivAt_id' _) (by positivity)).exp.fun_div ((hasDerivAt_id' _).sqrt (by positivity)) (by positivity)).log (by positivity)
  rw [hder.deriv]
  field_simp
  rw [Real.sq_sqrt (by positivity)]
  ring

end ResponseOfTheChlorineCoverageOf
